import Mathlib

/-!
# Optical and thermal energies of a lithium acceptor in ZnO

A Li acceptor on a Zn site in ZnO is modelled with two states: Li⁻, and Li⁰ with a trapped hole plus a non-interacting electron at the conduction-band minimum. Their energies along a mass-weighted coordinate q are the parabolas k0·q²/2 and Et + k1·(q − Qs)²/2. Here k0 and k1 are the force constants, Qs is the displacement between the minima, and Et is their energy separation without zero-point energy. The absorption energy Aabs and the emission energy Aem are the vertical separations of the curves at q = 0 and q = Qs. For equal force constants, hw is the common vibrational quantum ħω and k0·Qs²/(2·hw) the Huang–Rhys factor. In the sensitivity theorem, a and b are the absorption and emission energies, x and y the angular frequencies of the lower and upper state (x² = k0, y² = k1), and Zq is the squared displacement.
-/

open Real

namespace OpticalAndThermalEnergiesOfA

/-- The absorption energy is the energy separation of the minima plus the relaxation energy k1·Qs²/2 on the upper curve. -/
theorem absorption_energy_eq_separation_add_relaxation (k0 k1 Qs Et Aabs : ℝ) (hk0 : 0 < k0) (hk1 : 0 < k1) (hQs : 0 < Qs) (hEt : 0 < Et)
    (eAabs : Aabs = Et + k1 * (0 - Qs) ^ 2 / 2 - k0 * 0 ^ 2 / 2) :
    Aabs = Et + k1 * Qs ^ 2 / 2 := by
  subst eAabs
  ring

/-- The emission energy is the energy separation of the minima minus the relaxation energy k0·Qs²/2 on the lower curve. -/
theorem emission_energy_eq_separation_sub_relaxation (k0 k1 Qs Et Aem : ℝ) (hk0 : 0 < k0) (hk1 : 0 < k1) (hQs : 0 < Qs) (hEt : 0 < Et)
    (eAem : Aem = Et + k1 * (Qs - Qs) ^ 2 / 2 - k0 * Qs ^ 2 / 2) :
    Aem = Et - k0 * Qs ^ 2 / 2 := by
  subst eAem
  ring

/-- The mean of the absorption and emission energies, weighted by k0 and k1 respectively, equals the energy separation of the minima. -/
theorem weighted_mean_of_optical_energies_eq_separation (k0 k1 Qs Et Aabs Aem : ℝ) (hk0 : 0 < k0) (hk1 : 0 < k1) (hQs : 0 < Qs) (hEt : 0 < Et)
    (eAabs : Aabs = Et + k1 * (0 - Qs) ^ 2 / 2 - k0 * 0 ^ 2 / 2)
    (eAem : Aem = Et + k1 * (Qs - Qs) ^ 2 / 2 - k0 * Qs ^ 2 / 2) :
    (k0 * Aabs + k1 * Aem) / (k0 + k1) = Et := by
  subst eAem eAabs
  field_simp
  ring

/-- The squared displacement between the minima is twice the difference between the absorption and emission energies, divided by the sum of the force constants. -/
theorem sq_displacement_from_optical_energies (k0 k1 Qs Et Aabs Aem : ℝ) (hk0 : 0 < k0) (hk1 : 0 < k1) (hQs : 0 < Qs) (hEt : 0 < Et)
    (eAabs : Aabs = Et + k1 * (0 - Qs) ^ 2 / 2 - k0 * 0 ^ 2 / 2)
    (eAem : Aem = Et + k1 * (Qs - Qs) ^ 2 / 2 - k0 * Qs ^ 2 / 2) :
    2 * (Aabs - Aem) / (k0 + k1) = Qs ^ 2 := by
  subst eAem eAabs
  field_simp
  ring

/-- For equal force constants, the absorption energy exceeds the emission energy by twice the Huang–Rhys factor times the vibrational quantum. -/
theorem stokes_shift_eq_two_huang_rhys_mul_quantum (k0 Qs Et hw : ℝ) (hk0 : 0 < k0) (hQs : 0 < Qs) (hEt : 0 < Et) (hhw : 0 < hw) :
    Et + k0 * (0 - Qs) ^ 2 / 2 - k0 * 0 ^ 2 / 2 - (Et + k0 * (Qs - Qs) ^ 2 / 2 - k0 * Qs ^ 2 / 2) = 2 * (k0 * Qs ^ 2 / (2 * hw)) * hw := by
  field_simp
  ring

/-- The derivative of the squared displacement with respect to the absorption energy, divided by twice the squared displacement, is 1/(2·(a − b)). The emission energy and both frequencies are held fixed. -/
theorem relative_sensitivity_of_displacement_to_absorption_energy (a b x y Zq : ℝ) (ha : 0 < a) (hb : 0 < b) (hx : 0 < x) (hy : 0 < y) (hne : 2 * Zq ≠ 0)
    (hne1 : 2 * (a - b) ≠ 0) (eZq : Zq = 2 * (a - b) / (x ^ 2 + y ^ 2)) :
    deriv (fun a ↦ 2 * (a - b) / (x ^ 2 + y ^ 2)) a / (2 * Zq) = 1 / (2 * (a - b)) := by
  subst eZq
  have hder : HasDerivAt (fun a ↦ 2 * (a - b) / (x ^ 2 + y ^ 2)) _ a :=
    (((hasDerivAt_id' _).sub_const b).const_mul 2).div_const (x ^ 2 + y ^ 2)
  rw [hder.deriv]
  field_simp

end OpticalAndThermalEnergiesOfA
